import Mathlib

/-!
# Mixed potential and area law for aluminium dissolving in contact with TiN

Al in electrical contact with TiN dissolves in a solution while an oxidant is reduced on the TiN. Both share one electrode potential E, no outside circuit is connected, and the total currents balance. The current densities, counted positive, are ia0·exp((E − Ea)/ba) for dissolution and ik = ic0·exp(−(E − Ec)/bc) for reduction without oxidant depletion. Ea and Ec are reference potentials, ba and bc natural-log Tafel slopes, and r is the exposed TiN area divided by the exposed Al area. With depletion, reduction is first order in the oxidant, which diffuses through a stagnant film; iL is the diffusion-limited reduction current density and th the actual reduction current density divided by iL. Es is the mixed potential without depletion, Ed the one with it.
-/

open Real

namespace MixedPotentialAndAreaLawFor

/-- Without oxidant depletion, the logarithm of the Al dissolution current density at the mixed potential has the derivative bc/(ba + bc) with respect to ln r. -/
theorem tafel_dissolution_current_area_exponent (ia0 ic0 r ba bc Ea Ec : ℝ) (hia0 : 0 < ia0) (hic0 : 0 < ic0) (hr : 0 < r) (hba : 0 < ba)
    (hbc : 0 < bc) :
    r * deriv (fun r ↦ log ia0 + ((bc * Ea + ba * Ec + ba * bc * log (r * ic0 / ia0)) / (ba + bc) - Ea) / ba) r = bc / (ba + bc) := by
  have hder : HasDerivAt (fun r ↦ log ia0 + ((bc * Ea + ba * Ec + ba * bc * log (r * ic0 / ia0)) / (ba + bc) - Ea) / ba) _ r :=
    (((((((((hasDerivAt_id' _).mul_const ic0).div_const ia0).log (by positivity)).const_mul (ba * bc)).const_add (bc * Ea + ba * Ec)).div_const (ba + bc)).sub_const Ea).div_const ba).const_add (log ia0)
  rw [hder.deriv]
  field_simp

/-- The current density j = ik·iL/(ik + iL) satisfies j = ik·(1 − j/iL), the rate equation for reduction with a depleted oxidant. -/
theorem reduction_current_density_solves_depletion_equation (ik iL : ℝ) (hik : 0 < ik) (hiL : 0 < iL) :
    ik * (1 - ik * iL / (ik + iL) / iL) = ik * iL / (ik + iL) := by
  field_simp
  ring

/-- The potential Ed, obtained by adding ba·bc/(ba + bc)·ln(1 − th) to Es, satisfies the logarithmic form of the current balance with oxidant depletion. -/
theorem depleted_mixed_potential_satisfies_log_current_balance (ia0 ic0 r ba bc Ea Ec th Es Ed : ℝ) (hia0 : 0 < ia0) (hic0 : 0 < ic0) (hr : 0 < r)
    (hba : 0 < ba) (hbc : 0 < bc) (hth : 0 < th)
    (eEs : Es = (bc * Ea + ba * Ec + ba * bc * log (r * ic0 / ia0)) / (ba + bc))
    (eEd : Ed = Es + ba * bc / (ba + bc) * log (1 - th)) :
    (Ed - Ea) / ba + (Ed - Ec) / bc = log (r * ic0 / ia0) + log (1 - th) := by
  subst eEd eEs
  field_simp
  ring

end MixedPotentialAndAreaLawFor
